import Mathlib

/-!
# Spin qubit in charge noise: displacement of the dot and the Hahn-echo filter bound

An electron of mass m and charge −q sits in a harmonic quantum dot of angular frequency ω₀. A uniform electric field E along the coordinate x gives it the potential energy k1·x²/2 + f1·x, where k1 = mω₀² is the spring constant and f1 = qE is minus the electric force on the electron. The electron is taken to follow the potential minimum, so in a magnetic field gradient, noise in E shifts the spin's precession frequency and dephases it.

For a Hahn echo of total duration t, with an instantaneous π pulse at t/2, noise of angular frequency w is weighted by the filter function F = 8 sin⁴(wt/4). Replacing the sine by its argument gives the upper bound 8(wt/4)⁴. The theorems take k1, f1, w and t to be positive.
-/

open Real

namespace SpinQubitInChargeNoiseDisplacement

/-- The derivative of the potential energy k1·x²/2 + f1·x with respect to x vanishes at x = −f1/k1, that is, at x = −qE/(mω₀²). -/
theorem potential_stationary_at_displaced_position (k1 f1 : ℝ) (hk1 : 0 < k1) (hf1 : 0 < f1) :
    deriv (fun x ↦ k1 * x ^ 2 / 2 + f1 * x) ((-f1) / k1) = 0 := by
  have hder : HasDerivAt (fun x ↦ k1 * x ^ 2 / 2 + f1 * x) _ ((-f1) / k1) :=
    ((((hasDerivAt_id' _).fun_pow 2).const_mul k1).div_const 2).fun_add ((hasDerivAt_id' _).const_mul f1)
  rw [hder.deriv]
  grind

/-- The expression 8(wt/4)⁴, which is the Hahn-echo filter function with the sine replaced by its argument, equals (wt)⁴/32. -/
theorem echo_filter_small_angle_form_eq_fourth_power_div_32 (w t : ℝ) (hw : 0 < w) (ht : 0 < t) :
    8 * (w * t / 4) ^ 4 = (w * t) ^ 4 / 32 := by
  ring

end SpinQubitInChargeNoiseDisplacement
